import Mathlib

/-!
# Sensitivity of the single-point decay rate and phase step of a twice-coupled magnon mode

A magnon mode of a yttrium iron garnet sphere couples at two points to a lossless, dispersionless, matched microstrip. The couplings are identical, frequency independent and equal for both directions, and the rotating-wave and Markov approximations are assumed. One point alone gives the energy decay rate γ, and φ is the propagation phase between the points.

In the theorems, G is the radiative energy decay rate of the mode, G = 4γ cos²(φ/2), and D is its frequency shift from the bare frequency, D = γ sin φ. Both are taken positive. Inverting these relations gives γ = G/4 + D²/G and ψ = 2 arctan u, where u = 2D/G and ψ equals φ modulo 2π. These formulas are taken as given. The theorems give their partial derivatives, the coefficients for first-order propagation of errors in G and D to γ and ψ.
-/

open Real

namespace SensitivityOfTheSinglePointDecay

/-- For positive G and D, the derivative of the single-point decay rate γ = G/4 + D²/G with respect to the radiative decay rate G, at fixed frequency shift D, is (1 − u²)/4, where u = 2D/G. -/
theorem single_point_rate_deriv_wrt_radiative_rate (G D : ℝ) (hG : 0 < G) (hD : 0 < D) :
    deriv (fun G ↦ G / 4 + D ^ 2 / G) G = (1 - (2 * D / G) ^ 2) / 4 := by
  have hder : HasDerivAt (fun G ↦ G / 4 + D ^ 2 / G) _ G :=
    ((hasDerivAt_id' _).div_const 4).fun_add ((hasDerivAt_const _ (D ^ 2)).fun_div (hasDerivAt_id' _) (by positivity))
  rw [hder.deriv]
  ring

/-- For positive G and D, the derivative of the single-point decay rate γ = G/4 + D²/G with respect to the frequency shift D, at fixed radiative decay rate G, is u = 2D/G. -/
theorem single_point_rate_deriv_wrt_frequency_shift (G D : ℝ) (hG : 0 < G) (hD : 0 < D) :
    deriv (fun D ↦ G / 4 + D ^ 2 / G) D = 2 * D / G := by
  have hder : HasDerivAt (fun D ↦ G / 4 + D ^ 2 / G) _ D :=
    (((hasDerivAt_id' _).fun_pow 2).div_const G).const_add (G / 4)
  rw [hder.deriv]
  ring

/-- For positive G and D, the derivative of the phase step ψ = 2 arctan(2D/G) with respect to the frequency shift D, at fixed radiative decay rate G, is 1/γ, where γ = G/4 + D²/G. -/
theorem phase_step_deriv_wrt_frequency_shift (G D : ℝ) (hG : 0 < G) (hD : 0 < D) :
    deriv (fun D ↦ 2 * arctan (2 * D / G)) D = 1 / (G / 4 + D ^ 2 / G) := by
  have hder : HasDerivAt (fun D ↦ 2 * arctan (2 * D / G)) _ D :=
    (((hasDerivAt_id' _).const_mul 2).div_const G).arctan.const_mul 2
  rw [hder.deriv]
  field_simp
  ring

/-- For positive G and D, the derivative of the phase step ψ = 2 arctan(2D/G) with respect to the radiative decay rate G, at fixed frequency shift D, is −u/(2γ), where u = 2D/G and γ = G/4 + D²/G. -/
theorem phase_step_deriv_wrt_radiative_rate (G D : ℝ) (hG : 0 < G) (hD : 0 < D) :
    deriv (fun G ↦ 2 * arctan (2 * D / G)) G = (-(2 * D / G)) / 2 / (G / 4 + D ^ 2 / G) := by
  have hder : HasDerivAt (fun G ↦ 2 * arctan (2 * D / G)) _ G :=
    ((hasDerivAt_const _ (2 * D)).fun_div (hasDerivAt_id' _) (by positivity)).arctan.const_mul 2
  rw [hder.deriv]
  field_simp
  ring

end SensitivityOfTheSinglePointDecay
